import Mathlib

/-!
# Spin precession per orbital angle for a relativistic electron in a Coulomb field

An electron with g = 2 moves in the potential energy −κ/r of a fixed point nucleus, as in hydrogen-like bismuth. Units are m = c = 1. In the theorems, En is the total energy E including rest energy, ka is the coupling κ = Zαħc, Ls is the orbital angular momentum L (all three positive), and u = 1/r.

The premises are the relativistic orbit equations and Thomas's spin equation. With ε = √(p² + 1) = E + κu, the orbital angle φ advances at the rate dφ/dt = Lu²/ε, the spin precesses about the orbital angular momentum at the rate Ω = κLu³/(ε(ε + 1)), and the radial momentum satisfies p_r² = (E + κu)² − 1 − L²u². Write w = (E + 1)/κ. The theorems are algebraic steps in finding the spin rotation per radial period.
-/

open Real

namespace SpinPrecessionPerOrbitalAngleFor

/-- For u > 0, the Thomas precession rate Ω divided by the orbital angular velocity dφ/dt equals u/(u + w), where w = (E + 1)/κ. -/
theorem spin_precession_rate_div_orbital_rate (En ka Ls u : ℝ) (hEn : 0 < En) (hka : 0 < ka) (hLs : 0 < Ls) (hu : 0 < u) :
    ka * Ls * u ^ 3 / ((En + ka * u) * (En + ka * u + 1)) / (Ls * u ^ 2 / (En + ka * u)) = u / (u + (En + 1) / ka) := by
  field_simp
  ring

/-- The polynomial (E + κu)² − 1 − L²u², which gives p_r² on the orbit, takes the value −L²w² at the formal point u = −w. -/
theorem radial_momentum_sq_polynomial_at_neg_w (En ka Ls : ℝ) (hEn : 0 < En) (hka : 0 < ka) (hLs : 0 < Ls) :
    (En + ka * ((-(En + 1)) / ka)) ^ 2 - 1 - Ls ^ 2 * ((-(En + 1)) / ka) ^ 2 = (-Ls ^ 2) * ((En + 1) / ka) ^ 2 := by
  field_simp
  ring

end SpinPrecessionPerOrbitalAngleFor
